import Mathlib

/-!
# Path length of an ion with constant nuclear and velocity-proportional electronic stopping

A nonrelativistic ion of mass ms slows down continuously in a homogeneous, isotropic target with n0 atoms per unit volume. At energy en the stopping cross section is S = s0 + kk·√en: a constant nuclear part plus a velocity-proportional electronic part. The path length is R = ∫dE′/(n0·S(E′)) from 0 to en, and u = √E′. The reduced speed is x = kk·√en/s0; the length scale is L = s0/(n0·kk²).

Equivalently, a constant force n0·s0 and a drag Γ·v, with Γ = n0·kk·√(ms/2), oppose motion at speed v. Here t is time, ta = ms/Γ the relaxation time, va the initial speed, and vb = n0·s0/Γ the speed where both forces are equal.

In a discrete variant, collisions lower the ion stepwise through levels j of reduced speed j·hh, spaced by hh, with mean energy loss per unit path n0·S in each level.
-/

open Real

namespace PathLengthOfAnIonWith

/-- In the variable u = √E′, the path length integrand 2u/(n0·(s0 + kk·u)) equals 2/(n0·kk) times 1 − s0/(s0 + kk·u). -/
theorem path_length_integrand_split (u n0 s0 kk : ℝ) (hu : 0 < u) (hn0 : 0 < n0) (hs0 : 0 < s0) (hkk : 0 < kk) :
    2 * u / (n0 * (s0 + kk * u)) = 2 / (n0 * kk) * (1 - s0 / (s0 + kk * u)) := by
  field_simp
  ring

/-- At positive energy, the derivative of the path length formula 2/(n0·kk)·[√en − (s0/kk)·ln(1 + kk·√en/s0)] with respect to en is 1/(n0·S), the reciprocal of the energy loss per unit path. -/
theorem path_length_deriv_eq_inverse_stopping_force (en n0 s0 kk : ℝ) (hen : 0 < en) (hn0 : 0 < n0) (hs0 : 0 < s0) (hkk : 0 < kk) :
    deriv (fun en ↦ 2 / (n0 * kk) * (√en - s0 / kk * log (1 + kk * √en / s0))) en = 1 / (n0 * (s0 + kk * √en)) := by
  have hder : HasDerivAt (fun en ↦ 2 / (n0 * kk) * (√en - s0 / kk * log (1 + kk * √en / s0))) _ en :=
    (((hasDerivAt_id' _).sqrt (by positivity)).fun_sub (((((((hasDerivAt_id' _).sqrt (by positivity)).const_mul kk).div_const s0).const_add 1).log (by positivity)).const_mul (s0 / kk))).const_mul (2 / (n0 * kk))
  rw [hder.deriv]
  field_simp
  ring

/-- For x > 0, the reduced path length R/L = 2·[x − ln(1 + x)] has the derivative 2x/(1 + x) with respect to the reduced speed x. -/
theorem reduced_path_length_deriv (x : ℝ) (hx : 0 < x) :
    deriv (fun x ↦ 2 * (x - log (1 + x))) x = 2 * x / (1 + x) := by
  have hder : HasDerivAt (fun x ↦ 2 * (x - log (1 + x))) _ x :=
    ((hasDerivAt_id' _).fun_sub (((hasDerivAt_id' _).const_add 1).log (by positivity))).const_mul 2
  rw [hder.deriv]
  field_simp
  ring

/-- For t > 0, the function v(t) = (va + vb)·exp(−t/ta) − vb satisfies dv/dt = −(vb + v)/ta, the equation of motion under a constant opposing force and a linear drag. -/
theorem speed_satisfies_equation_of_motion (t ta va vb : ℝ) (ht : 0 < t) (hta : 0 < ta) (hva : 0 < va) (hvb : 0 < vb) :
    deriv (fun t ↦ (va + vb) * exp ((-t) / ta) - vb) t = (-(vb + ((va + vb) * exp ((-t) / ta) - vb))) / ta := by
  have hder : HasDerivAt (fun t ↦ (va + vb) * exp ((-t) / ta) - vb) _ t :=
    (((hasDerivAt_id' _).fun_neg.div_const ta).exp.const_mul (va + vb)).sub_const vb
  rw [hder.deriv]
  ring

/-- The relaxation time ms/Γ times the speed n0·s0/Γ at which the two forces are equal is 2·s0/(n0·kk²) = 2L, whatever the mass of the ion. -/
theorem relaxation_time_mul_crossover_speed_eq_twice_length_scale (n0 s0 kk ms : ℝ) (hn0 : 0 < n0) (hs0 : 0 < s0) (hkk : 0 < kk) (hms : 0 < ms) :
    ms / (n0 * kk * √(ms / 2)) * n0 * s0 / (n0 * kk * √(ms / 2)) = 2 * s0 / (n0 * kk ^ 2) := by
  field_simp
  rw [Real.sq_sqrt (by positivity)]
  ring

/-- In units of L, adding the reciprocals of the purely nuclear path length x² and the purely electronic path length 2x gives the reciprocal of the length x²/(1 + x/2). -/
theorem reciprocal_sum_of_nuclear_and_electronic_path_lengths (x : ℝ) (hx : 0 < x) :
    1 / (1 / x ^ 2 + 1 / (2 * x)) = x ^ 2 / (1 + x / 2) := by
  field_simp

/-- In the discrete variant, the mean flight length in level j, which is hh²·(2j − 1)/(1 + j·hh) in units of L, equals 2·hh − (2 + hh)/(j + 1/hh). -/
theorem mean_flight_length_split (hh j : ℝ) (hhh : 0 < hh) (hj : 0 < j) :
    hh ^ 2 * (2 * j - 1) / (1 + j * hh) = 2 * hh - (2 + hh) / (j + 1 / hh) := by
  field_simp
  ring

end PathLengthOfAnIonWith
